import Mathlib

/-!
# Crossover depth in the recess etching of a tungsten-filled via

Fluorine atoms recess a tungsten plug in a round via of diameter d to a depth h, starting from h = 0. They enter with a cosine distribution at fixed flux and do not collide in the gas. The inert wall re-emits them diffusely. The flat floor consumes an arriving atom with constant probability s and re-emits the rest diffusely. Transport is steady, the floor flux is uniform, and the transmission probability in both directions is taken as K = 1/(1 + 3h/(4d)).

The Coburn–Winters ratio of floor flux to incoming flux, K/(K + s − Ks), is also the etch rate divided by the open-surface rate R₀. Integrating over time t gives h + 3sh²/(8d) = R₀t, with crossover depth 8d/(3s). In the theorems d and s are positive, and the hypothesis hne says that K + s − Ks is nonzero.
-/

open Real

namespace CrossoverDepthInTheRecessEtching

/-- At the crossover depth h = 8d/(3s), the quadratic term 3sh²/(8d) of the depth law equals the linear term h. -/
theorem quadratic_term_eq_linear_term_at_crossover_depth (d s : ℝ) (hd : 0 < d) (hs : 0 < s) :
    3 * s * (8 * d / (3 * s)) ^ 2 / (8 * d) = 8 * d / (3 * s) := by
  field_simp

/-- At h = 4d/(3s), half the crossover depth, the ratio K/(K + s − Ks) of floor flux to incoming flux equals 1/2. -/
theorem floor_flux_ratio_eq_half_at_half_crossover_depth (d s : ℝ) (hd : 0 < d) (hs : 0 < s)
    (hne : 1 / (1 + 3 * (4 * d / (3 * s)) / (4 * d)) + s - 1 / (1 + 3 * (4 * d / (3 * s)) / (4 * d)) * s ≠ 0) :
    1 / (1 + 3 * (4 * d / (3 * s)) / (4 * d)) / (1 / (1 + 3 * (4 * d / (3 * s)) / (4 * d)) + s - 1 / (1 + 3 * (4 * d / (3 * s)) / (4 * d)) * s) = 1 / 2 := by
  field_simp
  ring

/-- At the crossover depth h = 8d/(3s), the ratio K/(K + s − Ks) of floor flux to incoming flux equals 1/3. -/
theorem floor_flux_ratio_eq_third_at_crossover_depth (d s : ℝ) (hd : 0 < d) (hs : 0 < s)
    (hne : 1 / (1 + 3 * (8 * d / (3 * s)) / (4 * d)) + s - 1 / (1 + 3 * (8 * d / (3 * s)) / (4 * d)) * s ≠ 0) :
    1 / (1 + 3 * (8 * d / (3 * s)) / (4 * d)) / (1 / (1 + 3 * (8 * d / (3 * s)) / (4 * d)) + s - 1 / (1 + 3 * (8 * d / (3 * s)) / (4 * d)) * s) = 1 / 3 := by
  field_simp
  ring

end CrossoverDepthInTheRecessEtching
